import Mathlib

/-!
# Point charge above a dielectric half-space: interface conditions for the image potential

A point charge q sits in vacuum at height ht above the plane surface z = 0 of a homogeneous, isotropic dielectric that fills z < 0. The dielectric has real relative permittivity es > 0, and the fields are electrostatic. rho > 0 is the distance from the axis through the charge normal to the surface, and z is the coordinate along that axis.

The trial potential, divided by q/(4πε₀), is 1/√(rho² + (z − ht)²) − b/√(rho² + (z + ht)²) in the vacuum and (1 − b)/√(rho² + (z − ht)²) in the dielectric. Here b stands for (es − 1)/(es + 1), which the theorems write out. The vacuum expression is that of the charge q together with an image charge −b·q at z = −ht.
-/

open Real

namespace PointChargeAboveADielectricHalf

/-- At the surface z = 0, the trial potential on the vacuum side equals the one on the dielectric side. -/
theorem image_potential_continuous_at_interface (rho ht es : ℝ) (hrho : 0 < rho) (hht : 0 < ht) (hes : 0 < es)
    (hne : √(rho ^ 2 + (0 - ht) ^ 2) ≠ 0) (hne1 : √(rho ^ 2 + (0 + ht) ^ 2) ≠ 0) :
    1 / √(rho ^ 2 + (0 - ht) ^ 2) - (es - 1) / (es + 1) / √(rho ^ 2 + (0 + ht) ^ 2) = (1 - (es - 1) / (es + 1)) / √(rho ^ 2 + (0 - ht) ^ 2) := by
  ring

/-- At z = 0, the z-derivative of the vacuum expression for the potential is es times that of the dielectric expression. The normal component of the electric displacement is therefore continuous across the surface. -/
theorem normal_displacement_continuous_at_interface (rho ht es : ℝ) (hrho : 0 < rho) (hht : 0 < ht) (hes : 0 < es)
    (hne : √(rho ^ 2 + (0 - ht) ^ 2) ≠ 0) (hne1 : √(rho ^ 2 + (0 + ht) ^ 2) ≠ 0) :
    deriv (fun z ↦ 1 / √(rho ^ 2 + (z - ht) ^ 2) - (es - 1) / (es + 1) / √(rho ^ 2 + (z + ht) ^ 2)) 0 = es * deriv (fun z ↦ (1 - (es - 1) / (es + 1)) / √(rho ^ 2 + (z - ht) ^ 2)) 0 := by
  have hder1 : HasDerivAt (fun z ↦ 1 / √(rho ^ 2 + (z - ht) ^ 2) - (es - 1) / (es + 1) / √(rho ^ 2 + (z + ht) ^ 2)) _ 0 :=
    ((hasDerivAt_const _ 1).fun_div (((((hasDerivAt_id' _).sub_const ht).fun_pow 2).const_add (rho ^ 2)).sqrt (by positivity)) (by positivity)).fun_sub ((hasDerivAt_const _ ((es - 1) / (es + 1))).fun_div (((((hasDerivAt_id' _).add_const ht).fun_pow 2).const_add (rho ^ 2)).sqrt (by positivity)) (by positivity))
  have hder2 : HasDerivAt (fun z ↦ (1 - (es - 1) / (es + 1)) / √(rho ^ 2 + (z - ht) ^ 2)) _ 0 :=
    (hasDerivAt_const _ (1 - (es - 1) / (es + 1))).fun_div (((((hasDerivAt_id' _).sub_const ht).fun_pow 2).const_add (rho ^ 2)).sqrt (by positivity)) (by positivity)
  rw [hder1.deriv, hder2.deriv]
  field_simp
  ring

end PointChargeAboveADielectricHalf
